import Mathlib

/-!
# Water and HF transport in the vapour etching of a buried glass layer

Hydrogen fluoride vapour etches phosphosilicate glass from under a beam, leaving a straight open channel of length x between the beam edge and the etch front. Each SiO₂ unit consumes four HF and releases two H₂O at the front. The front speed is k·wf, where wf is the water concentration at the front and k a constant. Diffusion in the channel is taken as steady, and the water that fills newly opened volume is neglected.

The water concentration at the edge is q, y is the distance from the edge, d and r are the diffusivities of water and HF, and n is the number of SiO₂ units per volume of glass. The limiting length is xc = d/(2·n·k), and the front concentration is wf = q/(1 − x/xc), with x < xc in the channel.
-/

open Real

namespace WaterAndHfTransportInThe

/-- For the linear water profile between edge and front, the diffusive flux towards the edge equals the rate per area at which the reaction releases water at the front. -/
theorem water_flux_to_edge_eq_release_at_front (y d n k q x xc wf : ℝ) (hy : 0 < y) (hd : 0 < d) (hn : 0 < n) (hk : 0 < k) (hq : 0 < q)
    (hx : 0 < x) (hne : 1 - x / xc ≠ 0) (hne1 : 1 - x / (d / (2 * n * k)) ≠ 0)
    (exc : xc = d / (2 * n * k)) (ewf : wf = q / (1 - x / xc)) :
    d * deriv (fun y ↦ q + (q / (1 - x / (d / (2 * n * k))) - q) * y / x) y = 2 * n * k * wf := by
  subst ewf exc
  have hder : HasDerivAt (fun y ↦ q + (q / (1 - x / (d / (2 * n * k))) - q) * y / x) _ y :=
    (((hasDerivAt_id' _).const_mul (q / (1 - x / (d / (2 * n * k))) - q)).div_const x).const_add q
  rw [hder.deriv]
  grind

/-- The drop in HF concentration from edge to front that carries four HF per SiO₂ unit consumed, 4·n·k·wf·x/r, equals 2·(d/r)·q·(x/xc)/(1 − x/xc). -/
theorem hf_concentration_drop_in_terms_of_channel_length (d n k q r x xc wf : ℝ) (hd : 0 < d) (hn : 0 < n) (hk : 0 < k) (hq : 0 < q) (hr : 0 < r)
    (hx : 0 < x) (hne : 1 - x / xc ≠ 0) (exc : xc = d / (2 * n * k))
    (ewf : wf = q / (1 - x / xc)) :
    4 * n * k * wf * x / r = 2 * (d / r) * q * (x / xc) / (1 - x / xc) := by
  subst ewf exc
  field_simp
  ring

end WaterAndHfTransportInThe
